import Mathlib

/-!
# Twist of the spiral in a hole-doped square-lattice antiferromagnet

A hole-doped square-lattice antiferromagnet is described by the t–J model at zero temperature, assuming uniform hole density, condensed Schwinger bosons and planar spiral order with wave vector (π−q, π−q) in units of the inverse lattice constant. For small hole density δ and small twist q, minimizing the energy gives q = 4tδ/J, where J = 4t²/U is the nearest-neighbour superexchange. An antiferromagnetic exchange J₂ < J/2 on the plaquette diagonals changes this to q = 4tδ/(J − 2J₂), multiplying the twist by J/(J − 2J₂). These expressions for q are taken as given in the theorems.

The symbol ts is the nearest-neighbour hopping t, Us is the Hubbard repulsion U, Ds is the hole density δ per site, Js is the exchange J, and J2s is the diagonal exchange J₂.
-/

open Real

namespace TwistOfTheSpiralInA

/-- For positive t, U and δ, the twist 4tδ/J with the superexchange J = 4t²/U equals Uδ/t. -/
theorem twist_in_terms_of_hubbard_repulsion (ts Us Ds : ℝ) (hts : 0 < ts) (hUs : 0 < Us) (hDs : 0 < Ds) :
    4 * ts * Ds / (4 * ts ^ 2 / Us) = Us * Ds / ts := by
  field_simp

/-- At fixed J > 0, the ratio J/(J − 2J₂) of the twists with and without diagonal exchange has derivative 2/J with respect to J₂ at J₂ = 0. -/
theorem twist_ratio_slope_at_zero_diagonal_exchange (Js : ℝ) (hJs : 0 < Js) (hne : Js - 2 * 0 ≠ 0) :
    deriv (fun J2s ↦ Js / (Js - 2 * J2s)) 0 = 2 / Js := by
  have hder : HasDerivAt (fun J2s ↦ Js / (Js - 2 * J2s)) _ 0 :=
    (hasDerivAt_const _ Js).fun_div (((hasDerivAt_id' _).const_mul 2).const_sub Js) (by positivity)
  rw [hder.deriv]
  grind

end TwistOfTheSpiralInA
